import Mathlib

/-!
# Bethe-ansatz local density approximation for the Hubbard chain: energy slopes and exchange–correlation potential

A uniform Hubbard chain at zero temperature and field has hopping ts, on-site repulsion Us and ns electrons per site. Its energy per site is approximated for ns ≤ 1 by the interpolation −(2·ts·bs/π)·sin(π·ns/bs). Particle–hole symmetry gives the branch for ns ≥ 1: replace ns by 2−ns and add Us·(ns−1). The parameter bs, independent of ns, is fixed by equating −ts·g(bs), where g(bs) = (2·bs/π)·sin(π/bs), to the exact Lieb–Wu energy per site at half filling (ns = 1). The exchange–correlation energy per site is the interpolated energy minus the non-interacting energy −(4·ts/π)·sin(π·ns/2) and the Hartree energy Us·ns²/4. Its derivative with respect to ns is the exchange–correlation potential, vLo below half filling and vHi above. A ring of y sites with N uniformly distributed electrons has Hartree energy Us·N²/(4·y).
-/

open Real

namespace BetheAnsatzLocalDensityApproximationFor

/-- For positive bs, the function g(bs) = (2·bs/π)·sin(π/bs) that fixes the interpolation parameter has derivative (2/π)·(sin θ − θ·cos θ), where θ = π/bs. -/
theorem deriv_half_filling_fit_function (bs : ℝ) (hbs : 0 < bs) :
    deriv (fun bs ↦ 2 * bs / π * sin (π / bs)) bs = 2 / π * (sin (π / bs) - π / bs * cos (π / bs)) := by
  have hder : HasDerivAt (fun bs ↦ 2 * bs / π * sin (π / bs)) _ bs :=
    (((hasDerivAt_id' _).const_mul 2).div_const π).fun_mul ((hasDerivAt_const _ π).fun_div (hasDerivAt_id' _) (by positivity)).sin
  rw [hder.deriv]
  field_simp
  ring

/-- The branch of the interpolated energy per site used below half filling has derivative −2·ts·cos(π·ns/bs) with respect to the filling ns. -/
theorem energy_slope_below_half_filling (ts ns bs : ℝ) (hts : 0 < ts) (hns : 0 < ns) (hbs : 0 < bs) :
    deriv (fun ns ↦ (-2) * ts * bs / π * sin (π * ns / bs)) ns = (-2) * ts * cos (π * ns / bs) := by
  have hder : HasDerivAt (fun ns ↦ (-2) * ts * bs / π * sin (π * ns / bs)) _ ns :=
    (((hasDerivAt_id' _).const_mul π).div_const bs).sin.const_mul ((-2) * ts * bs / π)
  rw [hder.deriv]
  field_simp

/-- The branch of the interpolated energy per site used above half filling has derivative Us + 2·ts·cos(π·(2−ns)/bs) with respect to the filling ns. -/
theorem energy_slope_above_half_filling (ts Us ns bs : ℝ) (hts : 0 < ts) (hUs : 0 < Us) (hns : 0 < ns) (hbs : 0 < bs) :
    deriv (fun ns ↦ (-2) * ts * bs / π * sin (π * (2 - ns) / bs) + Us * (ns - 1)) ns = Us + 2 * ts * cos (π * (2 - ns) / bs) := by
  have hder : HasDerivAt (fun ns ↦ (-2) * ts * bs / π * sin (π * (2 - ns) / bs) + Us * (ns - 1)) _ ns :=
    (((((hasDerivAt_id' _).const_sub 2).const_mul π).div_const bs).sin.const_mul ((-2) * ts * bs / π)).fun_add (((hasDerivAt_id' _).sub_const 1).const_mul Us)
  rw [hder.deriv]
  field_simp
  ring

/-- On the branch used below half filling, the exchange–correlation potential of the interpolation is vLo = −2·ts·cos(π·ns/bs) + 2·ts·cos(π·ns/2) − Us·ns/2. -/
theorem xc_potential_below_half_filling (ts Us ns bs vLo : ℝ) (hts : 0 < ts) (hUs : 0 < Us) (hns : 0 < ns) (hbs : 0 < bs)
    (evLo : vLo = deriv (fun ns ↦ (-2) * ts * bs / π * sin (π * ns / bs) - (-4) * ts / π * sin (π * ns / 2) - Us * ns ^ 2 / 4) ns) :
    vLo = (-2) * ts * cos (π * ns / bs) + 2 * ts * cos (π * ns / 2) - Us * ns / 2 := by
  subst evLo
  have hder : HasDerivAt (fun ns ↦ (-2) * ts * bs / π * sin (π * ns / bs) - (-4) * ts / π * sin (π * ns / 2) - Us * ns ^ 2 / 4) _ ns :=
    (((((hasDerivAt_id' _).const_mul π).div_const bs).sin.const_mul ((-2) * ts * bs / π)).fun_sub ((((hasDerivAt_id' _).const_mul π).div_const 2).sin.const_mul ((-4) * ts / π))).fun_sub ((((hasDerivAt_id' _).fun_pow 2).const_mul Us).div_const 4)
  rw [hder.deriv]
  field_simp
  ring

/-- On the branch used above half filling, the exchange–correlation potential of the interpolation is vHi = Us + 2·ts·cos(π·(2−ns)/bs) + 2·ts·cos(π·ns/2) − Us·ns/2. -/
theorem xc_potential_above_half_filling (ts Us ns bs vHi : ℝ) (hts : 0 < ts) (hUs : 0 < Us) (hns : 0 < ns) (hbs : 0 < bs)
    (evHi : vHi = deriv (fun ns ↦ (-2) * ts * bs / π * sin (π * (2 - ns) / bs) + Us * (ns - 1) - (-4) * ts / π * sin (π * ns / 2) - Us * ns ^ 2 / 4) ns) :
    vHi = Us + 2 * ts * cos (π * (2 - ns) / bs) + 2 * ts * cos (π * ns / 2) - Us * ns / 2 := by
  subst evHi
  have hder : HasDerivAt (fun ns ↦ (-2) * ts * bs / π * sin (π * (2 - ns) / bs) + Us * (ns - 1) - (-4) * ts / π * sin (π * ns / 2) - Us * ns ^ 2 / 4) _ ns :=
    (((((((hasDerivAt_id' _).const_sub 2).const_mul π).div_const bs).sin.const_mul ((-2) * ts * bs / π)).fun_add (((hasDerivAt_id' _).sub_const 1).const_mul Us)).fun_sub ((((hasDerivAt_id' _).const_mul π).div_const 2).sin.const_mul ((-4) * ts / π))).fun_sub ((((hasDerivAt_id' _).fun_pow 2).const_mul Us).div_const 4)
  rw [hder.deriv]
  field_simp
  ring

/-- On a ring of y sites, the second difference of the Hartree energy Us·N²/(4·y) over the electron numbers N = y−1, y and y+1 equals Us/(2·y). -/
theorem hartree_energy_second_difference_at_half_filling (Us y : ℝ) (hUs : 0 < Us) (hy : 0 < y) :
    Us * ((y + 1) ^ 2 + (y - 1) ^ 2 - 2 * y ^ 2) / (4 * y) = Us / (2 * y) := by
  ring

end BetheAnsatzLocalDensityApproximationFor
